import Mathlib

/-!
# The order mα⁶ energy of hydrogen nS levels

Consider hydrogen nS levels (Dirac electron, infinitely heavy point nucleus, no radiative corrections) in atomic units. H=p²/2+V, with V=−1/r, has eigenvalue En and normalised radial function R. Write Rᵣ=dR/dr, P for the projector on R, and G for the reduced resolvent, which inverts En−H off R. Scalar products carry the weight r²dr.

An=⟨A⟩ for the Breit Hamiltonian A=−p⁴/8+∇²V/8; V1n=⟨V⟩, V2n=⟨V²⟩, Lapn=⟨∇²V⟩, Kn=∫₀^∞Rᵣ²dr. With W=−En²/2−En/r−1/(4r²), set WGWn=⟨WGW⟩, crossn=⟨Rᵣ|(1−P)|WR⟩ and quadn=⟨Rᵣ|(H−En)|Rᵣ⟩.

Sigpn=⟨A′GA′⟩ is the finite second-order element of A′=A−{H−En,V/4}, where braces denote the anticommutator. E6n is the coefficient of mc²α⁶ in the level's energy, and Fn is the part remaining besides Sigpn once the first- and second-order divergences cancel.

The closed forms of these quantities enter as hypotheses. The theorems verify the algebra combining them, treating the principal quantum number n as a positive real.
-/

open Real

namespace TheOrderMEnergyOfHydrogen

/-- Given the closed forms of its three terms, the combination WGWn − crossn/2 − quadn/16 equals −11/(24n³) − 3/(8n⁴) + 23/(24n⁵) − 3/(8n⁶), the closed form of the transformed second-order Breit element Sigpn. -/
theorem transformed_second_order_element_closed_form (n Sigpn WGWn crossn quadn : ℝ) (hn : 0 < n)
    (eSigpn : Sigpn = (-11) / (24 * n ^ 3) - 3 / (8 * n ^ 4) + 23 / (24 * n ^ 5) - 3 / (8 * n ^ 6))
    (eWGWn : WGWn = (-1) / (4 * n ^ 3) - 3 / (8 * n ^ 4) + 1 / (2 * n ^ 5) - 1 / (8 * n ^ 6))
    (ecrossn : crossn = 1 / (2 * n ^ 3) - 1 / n ^ 5 + 1 / (2 * n ^ 6))
    (equadn : quadn = (-2) / (3 * n ^ 3) + 2 / (3 * n ^ 5)) :
    WGWn - crossn / 2 - quadn / 16 = Sigpn := by
  subst equadn ecrossn eWGWn eSigpn
  ring

/-- With the Coulomb nS values inserted, En³/2 − 5En²⟨V⟩/4 + 3En⟨V²⟩/4 + Kn/8 − 3En⟨∇²V⟩/16 + ⟨A⟩⟨V⟩/2 equals 1/(3n³) − 5/(24n⁵) + 1/(16n⁶), the closed form of the remainder Fn. -/
theorem sixth_order_remainder_closed_form (n An En Fn Kn Lapn V1n V2n : ℝ) (hn : 0 < n)
    (eAn : An = (-1) / (2 * n ^ 3) + 3 / (8 * n ^ 4)) (eEn : En = (-1) / (2 * n ^ 2))
    (eFn : Fn = 1 / (3 * n ^ 3) - 5 / (24 * n ^ 5) + 1 / (16 * n ^ 6))
    (eKn : Kn = 8 / (3 * n ^ 3) - 2 / (3 * n ^ 5)) (eLapn : Lapn = 4 / n ^ 3)
    (eV1n : V1n = (-1) / n ^ 2) (eV2n : V2n = 2 / n ^ 3) :
    En ^ 3 / 2 - 5 * En ^ 2 * V1n / 4 + 3 * En * V2n / 4 + Kn / 8 - 3 * En * Lapn / 16 + An * V1n / 2 = Fn := by
  subst eV2n eV1n eLapn eKn eFn eEn eAn
  ring

/-- The closed forms of the transformed second-order element Sigpn and the remainder Fn add up to −1/(8n³) − 3/(8n⁴) + 3/(4n⁵) − 5/(16n⁶), the closed form of the energy coefficient E6n. -/
theorem second_order_element_plus_remainder_eq_sixth_order_energy (n E6n Fn Sigpn : ℝ) (hn : 0 < n)
    (eE6n : E6n = (-1) / (8 * n ^ 3) - 3 / (8 * n ^ 4) + 3 / (4 * n ^ 5) - 5 / (16 * n ^ 6))
    (eFn : Fn = 1 / (3 * n ^ 3) - 5 / (24 * n ^ 5) + 1 / (16 * n ^ 6))
    (eSigpn : Sigpn = (-11) / (24 * n ^ 3) - 3 / (8 * n ^ 4) + 23 / (24 * n ^ 5) - 3 / (8 * n ^ 6)) :
    Sigpn + Fn = E6n := by
  subst eSigpn eFn eE6n
  ring

end TheOrderMEnergyOfHydrogen
